import Mathlib

/-!
# Dipolar moments and the Abragam free-induction decay: two algebraic steps

Identical spins 1/2 on a rigid Bravais lattice, at high field and temperature, have the secular dipolar Hamiltonian H = Σ_{j<k} c_jk(2Z_jZ_k−X_jX_k−Y_jY_k)/6. Here X, Y, Z are Pauli matrices, and the couplings c_jk are angular frequencies, with c_jj=0.

In the first theorem, u=c_jk, v=c_jl and w=c_kl for three distinct sites. The double commutator −[H,[H,Σ_jX_j]], which determines the resonance line's fourth moment, contains X_jZ_kZ_l and X_jY_kY_l with coefficients −P/3 and −Q/3 respectively, where P=4uv+w(u+v) and Q=2uv−w(u+v).

In the second theorem, the letters instead denote lattice sums: u=S₂=Σ_k c_jk², v=S₄=Σ_k c_jk⁴ and w=S_Δ=Σ_{k,l} c_jk²c_jl·c_kl (over ordered pairs). The single-crystal second and fourth moments, M₂=S₂ and M₄=(7/3)S₂²−(4/3)S₄+(2/3)S_Δ, are taken as given. Matching the Abragam trial decay exp(−a²t²/2)·sin(bt)/(bt), with time t and parameters a and b, to both moments requires b⁴=(15/2)(3M₂²−M₄).
-/

open Real

namespace DipolarMomentsAndTheAbragamFree

/-- For a triangle of spins with couplings u, v and w, the combinations P = 4uv + w(u+v) and Q = 2uv − w(u+v) satisfy P² + Q² = 20u²v² + 2w²(u²+v²) + 4uvw(u+v+w). -/
theorem three_spin_coefficients_sum_of_squares (u v w : ℝ) :
    (4 * u * v + w * (u + v)) ^ 2 + (2 * u * v - w * (u + v)) ^ 2 = 20 * u ^ 2 * v ^ 2 + 2 * w ^ 2 * (u ^ 2 + v ^ 2) + 4 * u * v * w * (u + v + w) := by
  ring

/-- With M₂ = S₂ and M₄ = (7/3)S₂² − (4/3)S₄ + (2/3)S_Δ inserted, the expression (15/2)(3M₂² − M₄) for b⁴ equals 5(S₂² + 2S₄ − S_Δ). Here u, v and w stand for S₂, S₄ and S_Δ. -/
theorem abragam_b_fourth_expression_in_lattice_sums (u v w : ℝ) :
    15 / 2 * (3 * u ^ 2 - (7 / 3 * u ^ 2 - 4 / 3 * v + 2 / 3 * w)) = 5 * (u ^ 2 + 2 * v - w) := by
  ring

end DipolarMomentsAndTheAbragamFree
